import Mathlib

/-!
# Hall conductivity of sharp Landau levels: drift, current of one level, holes and ladder operators

Non-interacting electrons of mass ms and charge −ee move in the xy plane without disorder. A magnetic field of magnitude Bs points along the negative third axis, with vector potential (Bs·y, 0, 0), and a uniform electric field Es points along the coordinate y. hb is ħ, and k is the wave number along x. The cyclotron frequency is ω = ee·Bs/ms. Landau level n has energies (n + ½)·hb·ω − hb·k·Es/Bs − ms·Es²/(2·Bs²) and ee·Bs/(2π·hb) states per unit area. Occupations follow the Fermi function g(z) = 1/(exp z + 1), where z is the energy above the chemical potential in units of the thermal energy. For the Dirac model of graphene, w = hb·k is the conserved momentum along x, and the ladder operators a and a† are (w + ee·Bs·y ± hb·d/dy)/√(2·hb·ee·Bs), with the plus sign for a.
-/

open Real

namespace HallConductivityOfSharpLandauLevels

/-- The kinetic energy along x plus the electric potential energy equals a harmonic potential of frequency ω centred at y = −hb·k/(ee·Bs) − ms·Es/(ee·Bs²), plus the energy shift −hb·k·Es/Bs − ms·Es²/(2·Bs²). -/
theorem completing_the_square_in_crossed_fields (hb ee Bs ms Es y k : ℝ) (hhb : 0 < hb) (hee : 0 < ee) (hBs : 0 < Bs) (hms : 0 < ms)
    (hEs : 0 < Es) :
    (hb * k + ee * Bs * y) ^ 2 / (2 * ms) + ee * Es * y = ms * (ee * Bs / ms) ^ 2 / 2 * (y + hb * k / (ee * Bs) + ms * Es / (ee * Bs ^ 2)) ^ 2 - hb * k * Es / Bs - ms * Es ^ 2 / (2 * Bs ^ 2) := by
  field_simp
  ring

/-- The derivative of the field-induced energy shift with respect to k, divided by hb, is the drift velocity −Es/Bs, independent of k. -/
theorem drift_velocity_from_energy_shift (hb Bs ms Es k : ℝ) (hhb : 0 < hb) (hBs : 0 < Bs) (hms : 0 < ms) (hEs : 0 < Es) :
    deriv (fun k ↦ (-hb) * k * Es / Bs - ms * Es ^ 2 / (2 * Bs ^ 2)) k / hb = (-Es) / Bs := by
  have hder : HasDerivAt (fun k ↦ (-hb) * k * Es / Bs - ms * Es ^ 2 / (2 * Bs ^ 2)) _ k :=
    ((((hasDerivAt_id' _).const_mul (-hb)).mul_const Es).div_const Bs).sub_const (ms * Es ^ 2 / (2 * Bs ^ 2))
  rw [hder.deriv]
  field_simp

/-- The charge −ee times the number of states per unit area in one level times the drift velocity obtained from the energy shift equals ee²·Es/(2π·hb), the Hall current density of one filled level. -/
theorem hall_current_density_of_one_filled_level (hb ee Bs ms Es k : ℝ) (hhb : 0 < hb) (hee : 0 < ee) (hBs : 0 < Bs) (hms : 0 < ms)
    (hEs : 0 < Es) :
    (-ee) * (ee * Bs / (2 * π * hb)) * deriv (fun k ↦ (-hb) * k * Es / Bs - ms * Es ^ 2 / (2 * Bs ^ 2)) k / hb = ee ^ 2 * Es / (2 * π * hb) := by
  have hder : HasDerivAt (fun k ↦ (-hb) * k * Es / Bs - ms * Es ^ 2 / (2 * Bs ^ 2)) _ k :=
    ((((hasDerivAt_id' _).const_mul (-hb)).mul_const Es).div_const Bs).sub_const (ms * Es ^ 2 / (2 * Bs ^ 2))
  rw [hder.deriv]
  field_simp

/-- For z > 0, 1 − g(−z) = g(z): a state z thermal energies below the chemical potential is empty with the same probability as a state equally far above it is occupied. -/
theorem hole_occupation_equals_mirror_particle_occupation (z : ℝ) (hz : 0 < z) :
    1 - 1 / (exp (-z) + 1) = 1 / (exp z + 1) := by
  simp only [Real.exp_add, Real.exp_sub, Real.exp_neg]
  field_simp
  ring

/-- For w > 0, the commutator a·a† − a†·a applied to the test function sin y gives sin y, in agreement with [a, a†] = 1. -/
theorem ladder_commutator_on_sine_returns_sine (hb ee Bs w y : ℝ) (hhb : 0 < hb) (hee : 0 < ee) (hBs : 0 < Bs) (hw : 0 < w) :
    ((w + ee * Bs * y) * ((w + ee * Bs * y) * sin y - hb * cos y) + hb * deriv (fun y ↦ (w + ee * Bs * y) * sin y - hb * cos y) y - (w + ee * Bs * y) * ((w + ee * Bs * y) * sin y + hb * cos y) + hb * deriv (fun y ↦ (w + ee * Bs * y) * sin y + hb * cos y) y) / (2 * hb * ee * Bs) = sin y := by
  have hder1 : HasDerivAt (fun y ↦ (w + ee * Bs * y) * sin y - hb * cos y) _ y :=
    ((((hasDerivAt_id' _).const_mul (ee * Bs)).const_add w).fun_mul (hasDerivAt_id' _).sin).fun_sub ((hasDerivAt_id' _).cos.const_mul hb)
  have hder2 : HasDerivAt (fun y ↦ (w + ee * Bs * y) * sin y + hb * cos y) _ y :=
    ((((hasDerivAt_id' _).const_mul (ee * Bs)).const_add w).fun_mul (hasDerivAt_id' _).sin).fun_add ((hasDerivAt_id' _).cos.const_mul hb)
  rw [hder1.deriv, hder2.deriv]
  field_simp
  ring

end HallConductivityOfSharpLandauLevels
